import Mathlib

/-!
# Energy loss of an ion in elastic collisions with a gas at rest

An ion of mass M and speed v strikes a gas particle of mass m that is at rest in the laboratory. Both are treated as smooth hard spheres without internal excitation, and the collision is elastic. The angle w lies between the ion's velocity before the collision and the line of centres at contact. J is the magnitude of the impulse along this line, and the gas particle leaves with momentum J. All energies are laboratory kinetic energies. The ratio of the ion's energy after the collision to its energy before has the minimum ((M − m)/(M + m))², reached in a head-on collision, and the maximum 1. With impact points uniform over the collision disc, the ratio is uniformly distributed between these two values, so its mean is their midpoint.
-/

open Real

namespace EnergyLossOfAnIonIn

/-- If the impulse is J = 2Mm/(M + m) · v cos w, the recoil energy J²/(2m) of the gas particle, as a fraction of the ion's initial energy Mv²/2, is (1 − ((M − m)/(M + m))²) cos² w. -/
theorem recoil_energy_fraction_eq_cos_sq (M m v w J : ℝ) (hM : 0 < M) (hm : 0 < m) (hv : 0 < v) (hw : 0 < w)
    (eJ : J = 2 * M * m / (M + m) * v * cos w) :
    J ^ 2 / (2 * m) / (M * v ^ 2 / 2) = (1 - ((M - m) / (M + m)) ^ 2) * (cos w) ^ 2 := by
  subst eJ
  field_simp
  ring

/-- The midpoint between the minimum energy ratio ((M − m)/(M + m))² and the maximum 1 equals (M² + m²)/(M + m)². -/
theorem midpoint_of_energy_ratio_range (M m : ℝ) (hM : 0 < M) (hm : 0 < m) :
    (1 + ((M - m) / (M + m)) ^ 2) / 2 = (M ^ 2 + m ^ 2) / (M + m) ^ 2 := by
  field_simp
  ring

end EnergyLossOfAnIonIn
